import Mathlib

/-!
# Pressure and chemical potential from the ring free energy of a Coulomb mixture

Consider a neutral classical mixture of point charges Z_a e, with particle numbers N_a and densities n_a = N_a/V, at inverse temperature β = 1/(k_B T). Summing Mayer's ring diagrams gives the leading excess free energy, −βF_ex/V = κ³/(12π), where κ = √(4πℓ Σ_a n_a Z_a²) is the inverse screening length and ℓ = βe²/(4πε₀) is the Bjerrum length. This formula is taken as given; the theorems compute its derivatives. The excess pressure is βP_ex = −∂(βF_ex)/∂V, and the excess chemical potential is βμ_ex,a = ∂(βF_ex/V)/∂n_a.

In the theorems, el is ℓ, vol is the volume V, and Q is Σ_a N_a Z_a². For two species, n1 and n2 are the number densities, and Z1 and Z2 are the magnitudes of the charge numbers. All these quantities are positive.
-/

open Real

namespace PressureAndChemicalPotentialFromThe

/-- With κ = √(4π·el·Q/vol), the derivative of vol·κ³/(12π) with respect to vol, at fixed Q and el, is −κ³/(24π). This is the ring contribution to βP_ex. -/
theorem ring_excess_pressure_from_volume_derivative (vol Q el : ℝ) (hvol : 0 < vol) (hQ : 0 < Q) (hel : 0 < el) :
    deriv (fun vol ↦ vol * (√(4 * π * el * Q / vol)) ^ 3 / (12 * π)) vol = (-(√(4 * π * el * Q / vol)) ^ 3) / (24 * π) := by
  have hder : HasDerivAt (fun vol ↦ vol * (√(4 * π * el * Q / vol)) ^ 3 / (12 * π)) _ vol :=
    ((hasDerivAt_id' _).fun_mul ((((hasDerivAt_const _ (4 * π * el * Q)).fun_div (hasDerivAt_id' _) (by positivity)).sqrt (by positivity)).fun_pow 3)).div_const (12 * π)
  rw [hder.deriv]
  grind

/-- For two species, with κ = √(4π·el·(n1·Z1² + n2·Z2²)), minus the derivative of κ³/(12π) with respect to n1, at fixed n2, el, Z1 and Z2, is −el·Z1²·κ/2. This is the ring contribution to βμ_ex of species 1. -/
theorem ring_excess_chemical_potential_from_density_derivative (el n1 n2 Z1 Z2 : ℝ) (hel : 0 < el) (hn1 : 0 < n1) (hn2 : 0 < n2) (hZ1 : 0 < Z1)
    (hZ2 : 0 < Z2) :
    -deriv (fun n1 ↦ (√(4 * π * el * (n1 * Z1 ^ 2 + n2 * Z2 ^ 2))) ^ 3 / (12 * π)) n1 = (-el) * Z1 ^ 2 * √(4 * π * el * (n1 * Z1 ^ 2 + n2 * Z2 ^ 2)) / 2 := by
  have hder : HasDerivAt (fun n1 ↦ (√(4 * π * el * (n1 * Z1 ^ 2 + n2 * Z2 ^ 2))) ^ 3 / (12 * π)) _ n1 :=
    ((((((hasDerivAt_id' _).mul_const (Z1 ^ 2)).add_const (n2 * Z2 ^ 2)).const_mul (4 * π * el)).sqrt (by positivity)).fun_pow 3).div_const (12 * π)
  rw [hder.deriv]
  field_simp
  ring

end PressureAndChemicalPotentialFromThe
